import Mathlib

/-!
# Electron gain of a p-i-n avalanche layer from the steady current balance

Electrons are injected at the p side of a reverse-biased p-i-n diode's i-layer, of width W; no holes enter at the n side. Carriers drift without loss and create pairs with constant ionisation coefficients α (electrons) and β (holes). In the steady state the total current density is uniform.

Here ks = β/α, z = αW is the dimensionless width, and x is α times the distance from the p side. Jp is the hole current as a fraction of the total, so 1 − Jp is the electron fraction. The current balance reads −dJp/dx = (1 − Jp) + ks·Jp, with Jp = 0 at x = z. The hole profile considered is Jp = (1 − exp(−(1 − ks)(z − x)))/(1 − ks), for ks ≠ 1. The electron gain is the total current divided by the injected electron current; Mf denotes its closed form.
-/

open Real

namespace ElectronGainOfAPI

/-- For ks ≠ 1, the hole profile satisfies the steady balance −dJp/dx = (1 − Jp) + ks·Jp at x > 0. The two terms on the right are pair creation by electrons and by holes. -/
theorem hole_profile_satisfies_current_balance (x z ks Jp : ℝ) (hx : 0 < x) (hz : 0 < z) (hks : 0 < ks) (hne : 1 - ks ≠ 0)
    (eJp : Jp = (1 - exp ((-(1 - ks)) * (z - x))) / (1 - ks)) :
    -deriv (fun x ↦ (1 - exp ((-(1 - ks)) * (z - x))) / (1 - ks)) x = 1 - Jp + ks * Jp := by
  subst eJp
  have hder : HasDerivAt (fun x ↦ (1 - exp ((-(1 - ks)) * (z - x))) / (1 - ks)) _ x :=
    ((((hasDerivAt_id' _).const_sub z).const_mul (-(1 - ks))).exp.const_sub 1).div_const (1 - ks)
  rw [hder.deriv]
  field_simp
  ring

/-- The hole profile is zero at the n side of the layer, x = z. -/
theorem hole_profile_vanishes_at_n_side (z ks : ℝ) (hz : 0 < z) (hks : 0 < ks) (hne : 1 - ks ≠ 0) :
    (1 - exp ((-(1 - ks)) * (z - z))) / (1 - ks) = 0 := by
  norm_num

/-- For the hole profile, the reciprocal of the electron fraction 1 − Jp at x = 0 equals the closed-form gain Mf = (1 − ks)/(exp(−(1 − ks)z) − ks), provided that the denominators are nonzero. -/
theorem inverse_injected_fraction_eq_electron_gain (z ks Mf : ℝ) (hz : 0 < z) (hks : 0 < ks) (hne : exp ((-(1 - ks)) * z) - ks ≠ 0)
    (hne1 : 1 - (1 - exp ((-(1 - ks)) * (z - 0))) / (1 - ks) ≠ 0) (hne2 : 1 - ks ≠ 0)
    (eMf : Mf = (1 - ks) / (exp ((-(1 - ks)) * z) - ks)) :
    1 / (1 - (1 - exp ((-(1 - ks)) * (z - 0))) / (1 - ks)) = Mf := by
  subst eMf
  field_simp
  ring

end ElectronGainOfAPI
